import Mathlib

/-!
# Coronal and Saha limits of the ionisation balance in a plasma

In a uniform, steady plasma with Maxwellian electrons, ions of neighbouring charges z and z+1, each treated as a single level, have densities N_z and N_{z+1}. Photons escape, and the charge changes only by electron-impact ionisation, radiative recombination and three-body recombination, with S0·n·N_z, A0·n·N_{z+1} and B0·n²·N_{z+1} events per volume and time. Here n is the electron density, S0 the ionisation coefficient, A0 the radiative recombination coefficient and B0 the three-body recombination coefficient. All are positive, and the coefficients depend on temperature but not on density.

Balancing these rates gives the steady-state ratio N_{z+1}/N_z = S0/(A0 + n·B0), which is taken as given. Its low-density limit is the coronal ratio S0/A0. Its high-density limit S0/(n·B0) is, by detailed balance, the Saha ratio. The two meet at the crossover density A0/B0, where both recombination processes are equally fast. The theorems are algebraic identities between these expressions.
-/

open Real

namespace CoronalAndSahaLimitsOfThe

/-- The steady-state ratio equals the coronal ratio S0/A0 divided by 1 + n/(A0/B0), that is, by one plus the electron density in units of the crossover density. -/
theorem steady_ratio_in_terms_of_coronal_ratio (n S0 A0 B0 : ℝ) (hn : 0 < n) (hS0 : 0 < S0) (hA0 : 0 < A0) (hB0 : 0 < B0) :
    S0 / (A0 + n * B0) = S0 / A0 / (1 + n / (A0 / B0)) := by
  field_simp

/-- The steady-state ratio equals the Saha ratio S0/(n·B0) divided by 1 + (A0/B0)/n, that is, by one plus the ratio of the crossover density to the electron density. -/
theorem steady_ratio_in_terms_of_saha_ratio (n S0 A0 B0 : ℝ) (hn : 0 < n) (hS0 : 0 < S0) (hA0 : 0 < A0) (hB0 : 0 < B0) :
    S0 / (A0 + n * B0) = S0 / (n * B0) / (1 + A0 / B0 / n) := by
  field_simp
  ring

/-- When the electron density equals the crossover density A0/B0, the steady-state ratio is S0/(2·A0), half the coronal ratio. -/
theorem steady_ratio_at_crossover_is_half_coronal (S0 A0 B0 : ℝ) (hS0 : 0 < S0) (hA0 : 0 < A0) (hB0 : 0 < B0) :
    S0 / (A0 + A0 / B0 * B0) = S0 / (2 * A0) := by
  field_simp
  ring

/-- The share of recombination events that are three-body, n·B0/(A0 + n·B0), equals the electron density divided by the sum of the electron density and the crossover density A0/B0. -/
theorem three_body_share_in_terms_of_crossover_density (n A0 B0 : ℝ) (hn : 0 < n) (hA0 : 0 < A0) (hB0 : 0 < B0) :
    n * B0 / (A0 + n * B0) = n / (n + A0 / B0) := by
  field_simp
  ring

end CoronalAndSahaLimitsOfThe
